import Mathlib

/-!
# Axial values and slopes in a two-term Abel inversion

A cylindrical, optically thin light source of radius R emits the power ε(r) per unit volume at distance r from its axis, and nothing outside R. The model is ε = a·u + b·u² with u = 1 − r²/R². I(y) is the integral of ε along a chord that lies in a plane perpendicular to the axis and passes the axis at distance y; U = 1 − y²/R² labels the chord. Two readings, I₀ = I(0) and I₁ = I(R/2), fix the coefficients. The symbol z is the scaled ratio 8I₁/(3√3·I₀). In units of I₀/R, the coefficients are a = 3(z − 3/4) and b = 15(1 − z)/4, and the theorems use them in this form.
-/

open Real

namespace AxialValuesAndSlopesInA

/-- The slope dε/du on the axis, a + 2b, equals 9(7/6 − z)/2 in units of I₀/R. -/
theorem axial_emissivity_slope_from_reading_ratio (z : ℝ) (hz : 0 < z) :
    3 * (z - 3 / 4) + 2 * 15 * (1 - z) / 4 = 9 * (7 / 6 - z) / 2 := by
  ring

/-- The combination a + 4b/3, which is the slope dI/dU at the central chord divided by 2R, equals 2(11/8 − z) in units of I₀/R. -/
theorem central_chord_slope_from_reading_ratio (z : ℝ) (hz : 0 < z) :
    3 * (z - 3 / 4) + 4 * 15 * (1 - z) / (3 * 4) = 2 * (11 / 8 - z) := by
  ring

/-- The emissivity on the axis, a + b, equals 3(2 − z)/4 in units of I₀/R. -/
theorem axial_emissivity_from_reading_ratio (z : ℝ) (hz : 0 < z) :
    3 * (z - 3 / 4) + 15 * (1 - z) / 4 = 3 * (2 - z) / 4 := by
  ring

end AxialValuesAndSlopesInA
